import Mathlib

/-!
# Sideward depletion of a wafer from both faces: potential, electron channel and drift

An n-type wafer of thickness ds, permittivity es and uniform ionised donor density Ns has p⁺ junctions at depths z = 0 and z = ds, at potentials −Va and −Vb. The drops Va, Vb are reverse bias plus built-in potential; neutral material is at zero potential. With elementary charge qs and kk = qs·Ns/es, depleted material obeys the one-dimensional Poisson equation φ″ = −kk. Its solutions are taken as given: −kk·(w−z)²/2 for one depletion layer of width w, and phiF = −Va + (Va−Vb)·z/ds + kk·z·(ds−z)/2 for the fully depleted wafer. Vss = qs·Ns·ds²/(2·es) is the drop that depletes the wafer from one face alone. The electron channel lies at depth z0s, with potential phi0s. A test electron of constant mobility mus, initially displaced by zi from z0s, has depth ztraj at time t; its time constant is taus = es/(qs·mus·Ns).
-/

open Real

namespace SidewardDepletionOfAWaferFrom

/-- The potential of a single depletion layer has slope kk·(w − z), proportional to the distance from the layer's inner edge. -/
theorem single_layer_potential_slope (z w Ns es qs kk : ℝ) (hz : 0 < z) (hw : 0 < w) (hNs : 0 < Ns) (hes : 0 < es)
    (hqs : 0 < qs) (ekk : kk = qs * Ns / es) :
    deriv (fun z ↦ (-(qs * Ns / es)) * (w - z) ^ 2 / 2) z = kk * (w - z) := by
  subst ekk
  have hder : HasDerivAt (fun z ↦ (-(qs * Ns / es)) * (w - z) ^ 2 / 2) _ z :=
    ((((hasDerivAt_id' _).const_sub w).fun_pow 2).const_mul (-(qs * Ns / es))).div_const 2
  rw [hder.deriv]
  ring

/-- The potential of the fully depleted wafer equals −Va at the face z = 0. -/
theorem potential_at_first_face (ds Ns es qs Va Vb : ℝ) (hds : 0 < ds) (hNs : 0 < Ns) (hes : 0 < es) (hqs : 0 < qs)
    (hVa : 0 < Va) (hVb : 0 < Vb) :
    (-Va) + (Va - Vb) * 0 / ds + qs * Ns / es * 0 * (ds - 0) / 2 = -Va := by
  ring

/-- The potential of the fully depleted wafer equals −Vb at the face z = ds. -/
theorem potential_at_second_face (ds Ns es qs Va Vb : ℝ) (hds : 0 < ds) (hNs : 0 < Ns) (hes : 0 < es) (hqs : 0 < qs)
    (hVa : 0 < Va) (hVb : 0 < Vb) :
    (-Va) + (Va - Vb) * ds / ds + qs * Ns / es * ds * (ds - ds) / 2 = -Vb := by
  field_simp
  ring

/-- The potential of the fully depleted wafer has slope (Va − Vb)/ds + qs·Ns·(ds − 2z)/(2·es) with respect to the depth z. -/
theorem depleted_wafer_potential_slope (z ds Ns es qs Va Vb : ℝ) (hz : 0 < z) (hds : 0 < ds) (hNs : 0 < Ns) (hes : 0 < es)
    (hqs : 0 < qs) (hVa : 0 < Va) (hVb : 0 < Vb) :
    deriv (fun z ↦ (-Va) + (Va - Vb) * z / ds + qs * Ns / es * z * (ds - z) / 2) z = (Va - Vb) / ds + qs * Ns * (ds - 2 * z) / (2 * es) := by
  have hder : HasDerivAt (fun z ↦ (-Va) + (Va - Vb) * z / ds + qs * Ns / es * z * (ds - z) / 2) _ z :=
    ((((hasDerivAt_id' _).const_mul (Va - Vb)).div_const ds).const_add (-Va)).fun_add ((((hasDerivAt_id' _).const_mul (qs * Ns / es)).fun_mul ((hasDerivAt_id' _).const_sub ds)).div_const 2)
  rw [hder.deriv]
  ring

/-- The slope of the potential in the fully depleted wafer equals −kk·(z − z0s), where z0s = (ds/2)·(1 + (Va − Vb)/Vss). -/
theorem potential_slope_linear_in_offset_from_channel (z ds Ns es qs Va Vb kk Vss z0s : ℝ) (hz : 0 < z) (hds : 0 < ds) (hNs : 0 < Ns)
    (hes : 0 < es) (hqs : 0 < qs) (hVa : 0 < Va) (hVb : 0 < Vb) (ekk : kk = qs * Ns / es)
    (eVss : Vss = qs * Ns * ds ^ 2 / (2 * es)) (ez0s : z0s = ds / 2 * (1 + (Va - Vb) / Vss)) :
    deriv (fun z ↦ (-Va) + (Va - Vb) * z / ds + qs * Ns / es * z * (ds - z) / 2) z = (-kk) * (z - z0s) := by
  subst ez0s eVss ekk
  have hder : HasDerivAt (fun z ↦ (-Va) + (Va - Vb) * z / ds + qs * Ns / es * z * (ds - z) / 2) _ z :=
    ((((hasDerivAt_id' _).const_mul (Va - Vb)).div_const ds).const_add (-Va)).fun_add ((((hasDerivAt_id' _).const_mul (qs * Ns / es)).fun_mul ((hasDerivAt_id' _).const_sub ds)).div_const 2)
  rw [hder.deriv]
  field_simp
  ring

/-- In the fully depleted wafer the electron's potential energy −qs·phiF is a parabolic well centred on z0s: it equals −qs·phi0s + qs²·Ns·(z − z0s)²/(2·es). -/
theorem electron_potential_energy_is_parabolic_well (z ds Ns es qs Va Vb Vss z0s phi0s kk phiF : ℝ) (hz : 0 < z) (hds : 0 < ds)
    (hNs : 0 < Ns) (hes : 0 < es) (hqs : 0 < qs) (hVa : 0 < Va) (hVb : 0 < Vb)
    (eVss : Vss = qs * Ns * ds ^ 2 / (2 * es)) (ez0s : z0s = ds / 2 * (1 + (Va - Vb) / Vss))
    (ephi0s : phi0s = (-Va) + (Va - Vb) * z0s / ds + qs * Ns / es * z0s * (ds - z0s) / 2)
    (ekk : kk = qs * Ns / es)
    (ephiF : phiF = (-Va) + (Va - Vb) * z / ds + kk * z * (ds - z) / 2) :
    (-qs) * phiF = (-qs) * phi0s + qs ^ 2 * Ns * (z - z0s) ^ 2 / (2 * es) := by
  subst ephiF ekk ephi0s ez0s eVss
  field_simp
  ring

/-- The channel potential exceeds that of the face z = 0 by Va + phi0s = Vss·(z0s/ds)². -/
theorem potential_difference_channel_to_first_face (ds Ns es qs Va Vb Vss z0s phi0s : ℝ) (hds : 0 < ds) (hNs : 0 < Ns) (hes : 0 < es)
    (hqs : 0 < qs) (hVa : 0 < Va) (hVb : 0 < Vb) (eVss : Vss = qs * Ns * ds ^ 2 / (2 * es))
    (ez0s : z0s = ds / 2 * (1 + (Va - Vb) / Vss))
    (ephi0s : phi0s = (-Va) + (Va - Vb) * z0s / ds + qs * Ns / es * z0s * (ds - z0s) / 2) :
    Va + phi0s = Vss * (z0s / ds) ^ 2 := by
  subst ephi0s ez0s eVss
  field_simp
  ring

/-- The channel potential exceeds that of the face z = ds by Vb + phi0s = Vss·(1 − z0s/ds)². -/
theorem potential_difference_channel_to_second_face (ds Ns es qs Va Vb Vss z0s phi0s : ℝ) (hds : 0 < ds) (hNs : 0 < Ns) (hes : 0 < es)
    (hqs : 0 < qs) (hVa : 0 < Va) (hVb : 0 < Vb) (eVss : Vss = qs * Ns * ds ^ 2 / (2 * es))
    (ez0s : z0s = ds / 2 * (1 + (Va - Vb) / Vss))
    (ephi0s : phi0s = (-Va) + (Va - Vb) * z0s / ds + qs * Ns / es * z0s * (ds - z0s) / 2) :
    Vb + phi0s = Vss * (1 - z0s / ds) ^ 2 := by
  subst ephi0s ez0s eVss
  field_simp
  ring

/-- With the same drop Va on both faces, the potential of the fully depleted wafer at the channel depth is Vss/4 − Va. It is thus zero when each drop is a quarter of the single-sided drop Vss. -/
theorem channel_potential_for_equal_drops (ds Ns es qs Va Vss : ℝ) (hds : 0 < ds) (hNs : 0 < Ns) (hes : 0 < es) (hqs : 0 < qs)
    (hVa : 0 < Va) (eVss : Vss = qs * Ns * ds ^ 2 / (2 * es)) :
    (-Va) + (Va - Va) * (ds / 2 * (1 + (Va - Va) / (qs * Ns * ds ^ 2 / (2 * es)))) / ds + qs * Ns / es * (ds / 2 * (1 + (Va - Va) / (qs * Ns * ds ^ 2 / (2 * es)))) * (ds - ds / 2 * (1 + (Va - Va) / (qs * Ns * ds ^ 2 / (2 * es)))) / 2 = Vss / 4 - Va := by
  subst eVss
  ring

/-- The trajectory ztraj = z0s + zi·exp(−t/taus), with zi > 0, satisfies the electron's drift equation for t > 0: its velocity equals mus times the slope of the potential at ztraj. -/
theorem exponential_approach_to_channel_solves_drift_equation (ds Ns es qs Va Vb t mus zi taus Vss z0s ztraj : ℝ) (hds : 0 < ds) (hNs : 0 < Ns)
    (hes : 0 < es) (hqs : 0 < qs) (hVa : 0 < Va) (hVb : 0 < Vb) (ht : 0 < t) (hmus : 0 < mus)
    (hzi : 0 < zi) (etaus : taus = es / (qs * mus * Ns))
    (eVss : Vss = qs * Ns * ds ^ 2 / (2 * es)) (ez0s : z0s = ds / 2 * (1 + (Va - Vb) / Vss))
    (eztraj : ztraj = z0s + zi * exp ((-t) / taus)) :
    deriv (fun t ↦ ds / 2 * (1 + (Va - Vb) / (qs * Ns * ds ^ 2 / (2 * es))) + zi * exp ((-t) / (es / (qs * mus * Ns)))) t = mus * deriv (fun z ↦ (-Va) + (Va - Vb) * z / ds + qs * Ns / es * z * (ds - z) / 2) ztraj := by
  subst eztraj ez0s eVss etaus
  have hder1 : HasDerivAt (fun t ↦ ds / 2 * (1 + (Va - Vb) / (qs * Ns * ds ^ 2 / (2 * es))) + zi * exp ((-t) / (es / (qs * mus * Ns)))) _ t :=
    (((hasDerivAt_id' _).fun_neg.div_const (es / (qs * mus * Ns))).exp.const_mul zi).const_add (ds / 2 * (1 + (Va - Vb) / (qs * Ns * ds ^ 2 / (2 * es))))
  have hder2 : HasDerivAt (fun z ↦ (-Va) + (Va - Vb) * z / ds + qs * Ns / es * z * (ds - z) / 2) _ (ds / 2 * (1 + (Va - Vb) / (qs * Ns * ds ^ 2 / (2 * es))) + zi * exp ((-t) / (es / (qs * mus * Ns)))) :=
    ((((hasDerivAt_id' _).const_mul (Va - Vb)).div_const ds).const_add (-Va)).fun_add ((((hasDerivAt_id' _).const_mul (qs * Ns / es)).fun_mul ((hasDerivAt_id' _).const_sub ds)).div_const 2)
  rw [hder1.deriv, hder2.deriv]
  field_simp
  ring

end SidewardDepletionOfAWaferFrom
